import Mathlib

/-!
# Oxygen leak tolerance of selective oxidation in steam and hydrogen

In selective oxidation, an ideal steam–hydrogen gas oxidizes silicon, while a metal stays reduced if the ratio H₂O/H₂ is below the threshold Rk. Per mole of H₂, the feed holds Rs moles of steam and nn moles of gas altogether, diluent included. A leak adds el moles of O₂ per mole of feed H₂ (ea, eb for two successive leaks). It burns completely upstream, 2H₂ + O₂ → 2H₂O, giving the ratio (Rs + 2·el)/(1 − 2·el) for el < 1/2. The tolerance is e_max = (Rk − Rs)/(2(1 + Rk)).

Equilibrium gives Rk = exp((ha − th·sa)/(2·th)), where th is the gas constant times temperature. For oxidizing the metal with two moles of steam, ha is the standard enthalpy and sa the standard entropy divided by the gas constant, both taken as temperature-independent.
-/

open Real

namespace OxygenLeakToleranceOfSelectiveOxidation

/-- The derivative of the steam-to-hydrogen ratio after burning with respect to the leak el is 2(1 + Rs)/(1 − 2·el)². -/
theorem deriv_burnt_ratio_wrt_leak (Rs el : ℝ) (hRs : 0 < Rs) (hel : 0 < el) (hne : 1 - 2 * el ≠ 0)
    (hne1 : (1 - 2 * el) ^ 2 ≠ 0) :
    deriv (fun el ↦ (Rs + 2 * el) / (1 - 2 * el)) el = 2 * (1 + Rs) / (1 - 2 * el) ^ 2 := by
  have hder : HasDerivAt (fun el ↦ (Rs + 2 * el) / (1 - 2 * el)) _ el :=
    (((hasDerivAt_id' _).const_mul 2).const_add Rs).fun_div (((hasDerivAt_id' _).const_mul 2).const_sub 1) hne
  rw [hder.deriv]
  ring

/-- The threshold Rk minus the ratio after burning equals 2(1 + Rk)(e_max − el)/(1 − 2·el). -/
theorem threshold_sub_burnt_ratio (Rs Rk el : ℝ) (hRs : 0 < Rs) (hRk : 0 < Rk) (hel : 0 < el) (hne : 1 - 2 * el ≠ 0) :
    Rk - (Rs + 2 * el) / (1 - 2 * el) = 2 * (1 + Rk) * ((Rk - Rs) / (2 * (1 + Rk)) - el) / (1 - 2 * el) := by
  field_simp
  ring

/-- For a leak equal to the tolerance e_max, the ratio after burning equals the threshold Rk. -/
theorem burnt_ratio_at_tolerance_eq_threshold (Rs Rk : ℝ) (hRs : 0 < Rs) (hRk : 0 < Rk)
    (hne : 1 - 2 * ((Rk - Rs) / (2 * (1 + Rk))) ≠ 0) :
    (Rs + 2 * ((Rk - Rs) / (2 * (1 + Rk)))) / (1 - 2 * ((Rk - Rs) / (2 * (1 + Rk)))) = Rk := by
  grind

/-- The leak 1/2, which would use up all the hydrogen, exceeds the tolerance e_max by (1 + Rs)/(2(1 + Rk)). -/
theorem half_sub_tolerance (Rs Rk : ℝ) (hRs : 0 < Rs) (hRk : 0 < Rk) :
    1 / 2 - (Rk - Rs) / (2 * (1 + Rk)) = (1 + Rs) / (2 * (1 + Rk)) := by
  field_simp
  ring

/-- After burning, the fraction H₂O/(H₂ + H₂O) equals its feed value Rs/(1 + Rs) plus 2·el/(1 + Rs). -/
theorem burnt_fraction_linear_in_leak (Rs el : ℝ) (hRs : 0 < Rs) (hel : 0 < el) (hne : 1 + (Rs + 2 * el) / (1 - 2 * el) ≠ 0)
    (hne1 : 1 - 2 * el ≠ 0) :
    (Rs + 2 * el) / (1 - 2 * el) / (1 + (Rs + 2 * el) / (1 - 2 * el)) = Rs / (1 + Rs) + 2 * el / (1 + Rs) := by
  grind

/-- The tolerance e_max equals (1 + Rs)/2 times the difference between the fraction H₂O/(H₂ + H₂O) at the threshold and that in the feed. -/
theorem tolerance_from_burnt_fractions (Rs Rk : ℝ) (hRs : 0 < Rs) (hRk : 0 < Rk) :
    (1 + Rs) * (Rk / (1 + Rk) - Rs / (1 + Rs)) / 2 = (Rk - Rs) / (2 * (1 + Rk)) := by
  field_simp
  ring

/-- Burning a leak ea and then a leak eb, which amounts to eb/(1 − 2·ea) per mole of remaining hydrogen, gives the same steam-to-hydrogen ratio as burning a single leak ea + eb. -/
theorem successive_leaks_add (Rs ea eb : ℝ) (hRs : 0 < Rs) (hea : 0 < ea) (heb : 0 < eb)
    (hne : 1 - 2 * eb / (1 - 2 * ea) ≠ 0) (hne1 : 1 - 2 * ea ≠ 0)
    (hne2 : 1 - 2 * (ea + eb) ≠ 0) :
    ((Rs + 2 * ea) / (1 - 2 * ea) + 2 * eb / (1 - 2 * ea)) / (1 - 2 * eb / (1 - 2 * ea)) = (Rs + 2 * (ea + eb)) / (1 - 2 * (ea + eb)) := by
  grind

/-- At fixed feed ratio, the derivative of the tolerance e_max with respect to the threshold Rk is (1 + Rs)/(2(1 + Rk)²). -/
theorem deriv_tolerance_wrt_threshold (Rs Rk : ℝ) (hRs : 0 < Rs) (hRk : 0 < Rk) :
    deriv (fun Rk ↦ (Rk - Rs) / (2 * (1 + Rk))) Rk = (1 + Rs) / (2 * (1 + Rk) ^ 2) := by
  have hder : HasDerivAt (fun Rk ↦ (Rk - Rs) / (2 * (1 + Rk))) _ Rk :=
    ((hasDerivAt_id' _).sub_const Rs).fun_div (((hasDerivAt_id' _).const_add 1).const_mul 2) (by positivity)
  rw [hder.deriv]
  field_simp
  ring

/-- A feed with the ratio Rk − 2·el·(1 + Rk) has exactly the threshold ratio Rk after a leak el has burnt. -/
theorem limiting_feed_ratio_reaches_threshold (Rk el : ℝ) (hRk : 0 < Rk) (hel : 0 < el) (hne : 1 - 2 * el ≠ 0) :
    (Rk - 2 * el * (1 + Rk) + 2 * el) / (1 - 2 * el) = Rk := by
  field_simp
  ring

/-- With Rk = exp((ha − th·sa)/(2·th)) and Rs, ha and sa fixed, the derivative of the tolerance e_max with respect to th is −ha·Rk·(1 + Rs)/(4·th²·(1 + Rk)²). -/
theorem deriv_tolerance_wrt_thermal_energy (Rs th ha sa : ℝ) (hRs : 0 < Rs) (hth : 0 < th) :
    deriv (fun th ↦ (exp ((ha - th * sa) / (2 * th)) - Rs) / (2 * (1 + exp ((ha - th * sa) / (2 * th))))) th = (-ha) * exp ((ha - th * sa) / (2 * th)) * (1 + Rs) / (4 * th ^ 2 * (1 + exp ((ha - th * sa) / (2 * th))) ^ 2) := by
  have hder : HasDerivAt (fun th ↦ (exp ((ha - th * sa) / (2 * th)) - Rs) / (2 * (1 + exp ((ha - th * sa) / (2 * th))))) _ th :=
    (((((hasDerivAt_id' _).mul_const sa).const_sub ha).fun_div ((hasDerivAt_id' _).const_mul 2) (by positivity)).exp.sub_const Rs).fun_div ((((((hasDerivAt_id' _).mul_const sa).const_sub ha).fun_div ((hasDerivAt_id' _).const_mul 2) (by positivity)).exp.const_add 1).const_mul 2) (by positivity)
  rw [hder.deriv]
  field_simp
  ring

/-- The tolerance per mole of total feed, e_max/nn, equals (Rk·x(H₂) − x(H₂O))/(2(1 + Rk)), where x(H₂) = 1/nn and x(H₂O) = Rs/nn are the mole fractions in the feed. -/
theorem tolerance_per_total_feed_in_mole_fractions (Rs Rk nn : ℝ) (hRs : 0 < Rs) (hRk : 0 < Rk) (hnn : 0 < nn) :
    (Rk - Rs) / (2 * (1 + Rk)) / nn = (Rk / nn - Rs / nn) / (2 * (1 + Rk)) := by
  ring

/-- The factor 1 + 2·el/Rs by which a leak multiplies the amount of steam equals Rk(1 + Rs)/(Rs(1 + Rk)) at el = e_max. -/
theorem steam_increase_factor_at_tolerance (Rs Rk : ℝ) (hRs : 0 < Rs) (hRk : 0 < Rk) :
    1 + 2 * ((Rk - Rs) / (2 * (1 + Rk))) / Rs = Rk * (1 + Rs) / (Rs * (1 + Rk)) := by
  field_simp
  ring

end OxygenLeakToleranceOfSelectiveOxidation
